import Mathlib

/-!
# Hole diffusion in an illuminated antenna protection diode and the slope of the Fowler–Nordheim oxide current

A reverse-biased p⁺/n-well diode protects a gate oxide against plasma charging. With x the depth below the junction, the well's neutral layer extends from Ws to Ws+Hs, where Ws is the depletion width and Hs the neutral layer's thickness. Plasma light, with photon flux Ph at the junction and absorption coefficient ab, generates holes at the rate ab·Ph·exp(−ab·x). They diffuse steadily with diffusion coefficient Ds, at low injection, without thermal generation or recombination. With ps the well's equilibrium hole density, the hole profile is

p(x) = ps·(x−Ws)/Hs + Ph/(ab·Ds)·[exp(−ab·Ws)·(Ws+Hs−x)/Hs + exp(−ab·(Ws+Hs))·(x−Ws)/Hs − exp(−ab·x)].

The oxide current density has the Fowler–Nordheim form a·x²·exp(−bs/x). There x denotes the oxide field instead of depth, a is a constant prefactor and bs is the characteristic field. All parameters are positive.
-/

open Real

namespace HoleDiffusionInAnIlluminatedAntenna

/-- The hole profile is zero at the edge of the depletion layer, x = Ws. This is stated in the form ps + p(Ws) = ps. -/
theorem hole_density_vanishes_at_depletion_edge (Ws Hs ab Ds Ph ps : ℝ) (hWs : 0 < Ws) (hHs : 0 < Hs) (hab : 0 < ab) (hDs : 0 < Ds)
    (hPh : 0 < Ph) (hps : 0 < ps) :
    ps + (ps * (Ws - Ws) / Hs + Ph / (ab * Ds) * (exp ((-ab) * Ws) * (Ws + Hs - Ws) / Hs + exp ((-ab) * (Ws + Hs)) * (Ws - Ws) / Hs - exp ((-ab) * Ws))) = ps := by
  field_simp
  ring

/-- At the far edge of the neutral layer, x = Ws + Hs, the hole profile equals the equilibrium density ps. -/
theorem hole_density_is_equilibrium_at_far_edge (Ws Hs ab Ds Ph ps : ℝ) (hWs : 0 < Ws) (hHs : 0 < Hs) (hab : 0 < ab) (hDs : 0 < Ds)
    (hPh : 0 < Ph) (hps : 0 < ps) :
    ps * (Ws + Hs - Ws) / Hs + Ph / (ab * Ds) * (exp ((-ab) * Ws) * (Ws + Hs - (Ws + Hs)) / Hs + exp ((-ab) * (Ws + Hs)) * (Ws + Hs - Ws) / Hs - exp ((-ab) * (Ws + Hs))) = ps := by
  field_simp
  ring

/-- The diffusive hole flux into the depletion layer, Ds·p′(Ws), is the sum of the dark term Ds·ps/Hs and the light term Ph·[exp(−ab·Ws) − (exp(−ab·Ws) − exp(−ab·(Ws+Hs)))/(ab·Hs)]. -/
theorem hole_flux_into_depletion_layer (Ws Hs ab Ds Ph ps : ℝ) (hWs : 0 < Ws) (hHs : 0 < Hs) (hab : 0 < ab) (hDs : 0 < Ds)
    (hPh : 0 < Ph) (hps : 0 < ps) :
    Ds * deriv (fun x ↦ ps * (x - Ws) / Hs + Ph / (ab * Ds) * (exp ((-ab) * Ws) * (Ws + Hs - x) / Hs + exp ((-ab) * (Ws + Hs)) * (x - Ws) / Hs - exp ((-ab) * x))) Ws = Ds * ps / Hs + Ph * (exp ((-ab) * Ws) - (exp ((-ab) * Ws) - exp ((-ab) * (Ws + Hs))) / (ab * Hs)) := by
  have hder : HasDerivAt (fun x ↦ ps * (x - Ws) / Hs + Ph / (ab * Ds) * (exp ((-ab) * Ws) * (Ws + Hs - x) / Hs + exp ((-ab) * (Ws + Hs)) * (x - Ws) / Hs - exp ((-ab) * x))) _ Ws :=
    ((((hasDerivAt_id' _).sub_const Ws).const_mul ps).div_const Hs).fun_add (((((((hasDerivAt_id' _).const_sub (Ws + Hs)).const_mul (exp ((-ab) * Ws))).div_const Hs).fun_add ((((hasDerivAt_id' _).sub_const Ws).const_mul (exp ((-ab) * (Ws + Hs)))).div_const Hs)).fun_sub ((hasDerivAt_id' _).const_mul (-ab)).exp).const_mul (Ph / (ab * Ds)))
  rw [hder.deriv]
  field_simp
  ring

/-- At a positive oxide field x, the Fowler–Nordheim current density divided by its prefactor, x²·exp(−bs/x), has the derivative (2x + bs)·exp(−bs/x) with respect to the field. -/
theorem fowler_nordheim_field_derivative (x bs : ℝ) (hx : 0 < x) (hbs : 0 < bs) :
    deriv (fun x ↦ x ^ 2 * exp ((-bs) / x)) x = (2 * x + bs) * exp ((-bs) / x) := by
  have hder : HasDerivAt (fun x ↦ x ^ 2 * exp ((-bs) / x)) _ x :=
    ((hasDerivAt_id' _).fun_pow 2).fun_mul ((hasDerivAt_const _ (-bs)).fun_div (hasDerivAt_id' _) (by positivity)).exp
  rw [hder.deriv]
  field_simp
  ring

end HoleDiffusionInAnIlluminatedAntenna
